import Mathlib

/-!
# Effective reflection probability of mixed twin and random grain boundaries

Free electrons cross grain boundaries normal to the current as two opposing streams, each with one voltage; the local voltage is their mean. Reflection is independent of side and angle; probabilities combine without interference. Ra and Rb are reflection probabilities of two boundaries (in mixtures: Ra twin, Rb random), Rz a reference value. A boundary's resistance is proportional to its odds R/(1−R). Va and Vb are the voltages of the streams arriving from left and right. hb is ħ, kk the Fermi wavenumber, qq the elementary charge, lm the bulk mean free path. The electron density is kk³/(3π²), the ballistic conductance per area g = qq²·kk²/(4π²·hb). pp is the number fraction of random boundaries, uS the mean odds, mS the mean reflection probability, and denS = 1−(1−pp)·Rb−pp·Ra. The effective reflection probability uS/(1+uS), given to all boundaries, reproduces the mixture's resistivity.
-/

open Real

namespace EffectiveReflectionProbabilityOfMixedTwin

/-- On the left of a boundary, the voltage of the arriving stream minus that of the outgoing stream, which is made of a reflected and a transmitted part, equals the transmission probability 1 − Ra times Va − Vb. -/
theorem stream_voltage_difference_left_of_boundary (Ra Va Vb : ℝ) (hRa : 0 < Ra) :
    Va - (Ra * Va + (1 - Ra) * Vb) = (1 - Ra) * (Va - Vb) := by
  ring

/-- On the right of a boundary, the voltage of the outgoing stream minus that of the arriving stream equals the transmission probability 1 − Ra times Va − Vb. -/
theorem stream_voltage_difference_right_of_boundary (Ra Va Vb : ℝ) (hRa : 0 < Ra) :
    (1 - Ra) * Va + Ra * Vb - Vb = (1 - Ra) * (Va - Vb) := by
  ring

/-- The local voltage on the left of a boundary minus that on the right equals the reflection probability Ra times Va − Vb. -/
theorem local_voltage_step_across_boundary (Ra Va Vb : ℝ) (hRa : 0 < Ra) :
    (Va + Ra * Va + (1 - Ra) * Vb) / 2 - ((1 - Ra) * Va + Ra * Vb + Vb) / 2 = Ra * (Va - Vb) := by
  ring

/-- For two boundaries with transmission probabilities Ta = 1 − Ra and Tb = 1 − Rb, the numerator 1 − Ra·Rb − Ta·Tb of the pair's reflection odds equals Ra·Tb + Rb·Ta. -/
theorem pair_odds_numerator_eq_cross_terms (Ra Rb : ℝ) (hRa : 0 < Ra) (hRb : 0 < Rb) :
    1 - Ra * Rb - (1 - Ra) * (1 - Rb) = Ra * (1 - Rb) + Rb * (1 - Ra) := by
  ring

/-- With T = (1 − Ra)(1 − Rb)/(1 − Ra·Rb) taken as the transmission probability of two boundaries in series, the pair's reflection odds 1/T − 1 equal the sum of the two individual odds. -/
theorem reflection_odds_add_in_series (Ra Rb : ℝ) (hRa : 0 < Ra) (hRb : 0 < Rb) (hne : (1 - Ra) * (1 - Rb) ≠ 0)
    (hne1 : 1 - Ra ≠ 0) (hne2 : 1 - Rb ≠ 0) :
    (1 - Ra * Rb) / ((1 - Ra) * (1 - Rb)) - 1 = Ra / (1 - Ra) + Rb / (1 - Rb) := by
  field_simp
  ring

/-- The Drude resistivity, written with the Fermi momentum hb·kk and the electron density kk³/(3π²), equals 3π²·hb/(qq²·kk²·lm). -/
theorem drude_resistivity_in_terms_of_fermi_wavenumber (hb kk qq lm : ℝ) (hhb : 0 < hb) (hkk : 0 < kk) (hqq : 0 < qq) (hlm : 0 < lm) :
    hb * kk / (kk ^ 3 / (3 * π ^ 2) * qq ^ 2 * lm) = 3 * π ^ 2 * hb / (qq ^ 2 * kk ^ 2 * lm) := by
  field_simp

/-- The backscattering length, defined as the reciprocal of the product of the ballistic conductance per area and the Drude resistivity, equals 4/3 of the mean free path. -/
theorem backscattering_length_eq_four_thirds_mean_free_path (hb kk qq lm : ℝ) (hhb : 0 < hb) (hkk : 0 < kk) (hqq : 0 < qq) (hlm : 0 < lm) :
    1 / (qq ^ 2 * kk ^ 2 / (4 * π ^ 2 * hb) * (3 * π ^ 2 * hb / (qq ^ 2 * kk ^ 2 * lm))) = 4 * lm / 3 := by
  field_simp

/-- The derivative of the odds Ra/(1 − Ra) with respect to the reflection probability Ra is 1/(1 − Ra)². -/
theorem derivative_of_reflection_odds (Ra : ℝ) (hRa : 0 < Ra) (hne : 1 - Ra ≠ 0) (hne1 : (1 - Ra) ^ 2 ≠ 0) :
    deriv (fun Ra ↦ Ra / (1 - Ra)) Ra = 1 / (1 - Ra) ^ 2 := by
  have hder : HasDerivAt (fun Ra ↦ Ra / (1 - Ra)) _ Ra :=
    (hasDerivAt_id' _).fun_div ((hasDerivAt_id' _).const_sub 1) hne
  rw [hder.deriv]
  ring

/-- The odds at Ra, minus the value at Ra of the tangent to the odds curve at Rz, equal (Ra − Rz)²/[(1 − Ra)(1 − Rz)²]. -/
theorem reflection_odds_minus_tangent (Ra Rz : ℝ) (hRa : 0 < Ra) (hRz : 0 < Rz) (hne : 1 - Ra ≠ 0) (hne1 : 1 - Rz ≠ 0)
    (hne2 : (1 - Rz) ^ 2 ≠ 0) (hne3 : (1 - Ra) * (1 - Rz) ^ 2 ≠ 0) :
    Ra / (1 - Ra) - Rz / (1 - Rz) - (Ra - Rz) / (1 - Rz) ^ 2 = (Ra - Rz) ^ 2 / ((1 - Ra) * (1 - Rz) ^ 2) := by
  field_simp
  ring

/-- The effective reflection probability of a mixture of twins and random boundaries is the average of Ra and Rb, each weighted by its number fraction divided by its transmission probability. -/
theorem effective_reflection_eq_weighted_average (Ra Rb pp uS : ℝ) (hRa : 0 < Ra) (hRb : 0 < Rb) (hpp : 0 < pp) (hne : 1 - Ra ≠ 0)
    (hne1 : 1 - Rb ≠ 0) (hne2 : 1 + uS ≠ 0) (hne3 : (1 - pp) / (1 - Ra) + pp / (1 - Rb) ≠ 0)
    (euS : uS = (1 - pp) * Ra / (1 - Ra) + pp * Rb / (1 - Rb)) :
    uS / (1 + uS) = ((1 - pp) * Ra / (1 - Ra) + pp * Rb / (1 - Rb)) / ((1 - pp) / (1 - Ra) + pp / (1 - Rb)) := by
  subst euS
  field_simp
  ring

/-- The effective reflection probability of the mixture equals (mS − Ra·Rb)/denS, where mS is the plain number average of the two reflection probabilities. -/
theorem effective_reflection_closed_form (Ra Rb pp denS mS uS : ℝ) (hRa : 0 < Ra) (hRb : 0 < Rb) (hpp : 0 < pp) (hne : 1 - Ra ≠ 0)
    (hne1 : 1 - Rb ≠ 0) (hne2 : 1 + uS ≠ 0) (hne3 : denS ≠ 0)
    (edenS : denS = 1 - (1 - pp) * Rb - pp * Ra) (emS : mS = (1 - pp) * Ra + pp * Rb)
    (euS : uS = (1 - pp) * Ra / (1 - Ra) + pp * Rb / (1 - Rb)) :
    uS / (1 + uS) = (mS - Ra * Rb) / denS := by
  subst euS emS edenS
  grind

/-- The effective reflection probability of the mixture minus the plain number average mS equals pp(1 − pp)(Rb − Ra)²/denS. -/
theorem effective_reflection_minus_plain_average (Ra Rb pp denS mS uS : ℝ) (hRa : 0 < Ra) (hRb : 0 < Rb) (hpp : 0 < pp) (hne : 1 - Ra ≠ 0)
    (hne1 : 1 - Rb ≠ 0) (hne2 : 1 + uS ≠ 0) (hne3 : denS ≠ 0)
    (edenS : denS = 1 - (1 - pp) * Rb - pp * Ra) (emS : mS = (1 - pp) * Ra + pp * Rb)
    (euS : uS = (1 - pp) * Ra / (1 - Ra) + pp * Rb / (1 - Rb)) :
    uS / (1 + uS) - mS = pp * (1 - pp) * (Rb - Ra) ^ 2 / denS := by
  subst euS emS edenS
  grind

end EffectiveReflectionProbabilityOfMixedTwin
